import Mathlib

/-!
# Two overlapping closed electron pairs: density and one-electron levels

Two fragments each hold two electrons of opposite spin in one real, normalised, frozen orbital. The orbitals have overlap integral s, with 0 < s < 1; a and b are their values at a point, and t = a/b. The plain product of the two pairs has electron number density 2a² + 2b². The normalised antisymmetrised product is a Slater determinant with density rho, twice the sum of the squares of its two orthonormal orbitals. These can be chosen as (a − s·b)/√(1 − s²) and b, or as (a ± b)/√(2(1 ± s)).

For the one-electron Hamiltonian (kinetic energy plus attraction to both nuclei), Haa is the diagonal matrix element of the first orbital and Hab the element between the two orbitals. When both diagonal elements equal Haa, the levels in the plane of the two orbitals are (Haa ± Hab)/(1 ± s).
-/

open Real

namespace TwoOverlappingClosedElectronPairsDensity

/-- Doubly occupying the orbitals (a − s·b)/√(1 − s²) and b gives the density rho = 2(a² + b² − 2s·a·b)/(1 − s²). -/
theorem density_from_orthogonalised_orbital (s a b rho : ℝ) (hs : 0 < s) (hne : 1 - s ^ 2 ≠ 0)
    (erho : rho = 2 * (a ^ 2 + b ^ 2 - 2 * s * a * b) / (1 - s ^ 2)) :
    2 * (a - s * b) ^ 2 / (1 - s ^ 2) + 2 * b ^ 2 = rho := by
  subst erho
  field_simp
  ring

/-- Doubly occupying the orbitals (a ± b)/√(2(1 ± s)) gives the same density rho = 2(a² + b² − 2s·a·b)/(1 − s²). -/
theorem density_from_sum_and_difference_orbitals (s a b rho : ℝ) (hs : 0 < s) (hne : 1 - s ^ 2 ≠ 0) (hne1 : 1 - s ≠ 0)
    (erho : rho = 2 * (a ^ 2 + b ^ 2 - 2 * s * a * b) / (1 - s ^ 2)) :
    (a + b) ^ 2 / (1 + s) + (a - b) ^ 2 / (1 - s) = rho := by
  subst erho
  field_simp
  ring

/-- At a point where a = t·b with t > 0, the density of the antisymmetrised product minus that of the plain product equals 2s·b²(s·t² − 2t + s)/(1 − s²). -/
theorem density_change_in_terms_of_amplitude_ratio (s b t : ℝ) (hs : 0 < s) (ht : 0 < t) (hne : 1 - s ^ 2 ≠ 0) :
    2 * ((t * b) ^ 2 + b ^ 2 - 2 * s * (t * b) * b) / (1 - s ^ 2) - 2 * (t * b) ^ 2 - 2 * b ^ 2 = 2 * s * b ^ 2 * (s * t ^ 2 - 2 * t + s) / (1 - s ^ 2) := by
  field_simp
  ring

/-- At a point where both orbitals have the same value a, the density of the antisymmetrised product is 4a²/(1 + s). -/
theorem density_at_equal_amplitudes (s a : ℝ) (hs : 0 < s) (hne : 1 - s ^ 2 ≠ 0) :
    2 * (a ^ 2 + a ^ 2 - 2 * s * a * a) / (1 - s ^ 2) = 4 * a ^ 2 / (1 + s) := by
  field_simp
  ring

/-- The level (Haa + Hab)/(1 + s), which belongs to the sum orbital when the diagonal elements are equal, is Haa plus (Hab − s·Haa)/(1 + s). -/
theorem level_shift_of_sum_orbital (s Haa Hab : ℝ) (hs : 0 < s) :
    (Haa + Hab) / (1 + s) = Haa + (Hab - s * Haa) / (1 + s) := by
  field_simp
  ring

/-- The level (Haa − Hab)/(1 − s), which belongs to the difference orbital when the diagonal elements are equal, is Haa minus (Hab − s·Haa)/(1 − s). -/
theorem level_shift_of_difference_orbital (s Haa Hab : ℝ) (hs : 0 < s) (hne : 1 - s ≠ 0) :
    (Haa - Hab) / (1 - s) = Haa - (Hab - s * Haa) / (1 - s) := by
  field_simp
  ring

end TwoOverlappingClosedElectronPairsDensity
